import Mathlib

/-!
# Hydrogen release over a Gaussian distribution of barriers

In a model of hydrogen release from amorphous silicon, each site releases its atom independently and without recapture, at the rate ν exp(−b x). Here x is the energy barrier of the site, b = 1/(k_B T) at a first temperature T, and ν is the attempt frequency. The barriers follow a Gaussian with mean m and standard deviation s, taken over all energies; ν, m and s do not depend on temperature. The initial release rate is the average over the sites, ν exp(−b m + b² s²/2). Its apparent activation energy, minus the derivative of the logarithm of this rate with respect to b, is m − b s². The symbol c is the value of 1/(k_B T) at a second temperature.
-/

open Real

namespace HydrogenReleaseOverAGaussianDistribution

/-- The exponent of the Gaussian barrier distribution weighted by the factor exp(−b x) equals the exponent of a Gaussian of the same width centred at m − b s², plus the term −b m + b² s²/2, which does not depend on the barrier x. -/
theorem gaussian_boltzmann_exponent_complete_square (x m s b : ℝ) (hm : 0 < m) (hs : 0 < s) (hb : 0 < b) :
    (-(x - m) ^ 2) / (2 * s ^ 2) - b * x = (-(x - m + b * s ^ 2) ^ 2) / (2 * s ^ 2) - b * m + b ^ 2 * s ^ 2 / 2 := by
  field_simp
  ring

/-- The logarithm of the initial release rate at c minus that at b equals −(c − b) times the arithmetic mean of the apparent activation energies at the two temperatures. -/
theorem log_rate_ratio_eq_neg_sub_mul_mean_apparent_energy (m s b c : ℝ) (hm : 0 < m) (hs : 0 < s) (hb : 0 < b) (hc : 0 < c) :
    (-c) * m + c ^ 2 * s ^ 2 / 2 - ((-b) * m + b ^ 2 * s ^ 2 / 2) = (-(c - b)) * (m - s ^ 2 * (b + c) / 2) := by
  ring

/-- The logarithm of the initial release rate at c, minus the value projected from b along a straight Arrhenius line with the apparent activation energy at b, equals s² (c − b)²/2. -/
theorem log_rate_sub_arrhenius_tangent_eq (m s b c : ℝ) (hm : 0 < m) (hs : 0 < s) (hb : 0 < b) (hc : 0 < c) :
    (-c) * m + c ^ 2 * s ^ 2 / 2 - ((-b) * m + b ^ 2 * s ^ 2 / 2) + (c - b) * (m - s ^ 2 * b) = s ^ 2 * (c - b) ^ 2 / 2 := by
  ring

end HydrogenReleaseOverAGaussianDistribution
